import Mathlib

/-!
# Algebraic and calculus steps for the triplet–singlet splitting of H₂ at large distance

In atomic units, protons a and b are clamped a large distance x apart. The triplet–singlet splitting of H₂ is approximated by four times a flux integral over the hypersurface where both electrons have the same axial coordinate z, measured from the midpoint. The localised wavefunction is a product of 1s orbitals and a correlation factor, χ₀ at leading order.

Between the nuclei, da = x/2 + z, db = x/2 − z and q = 1 − 2|z|/x. Near the axis the orbitals give a transverse Gaussian with coefficient κ = (1/da + 1/db)/2. Electrons 1 and 2 have transverse vectors ρ₁ = (xa, ya) and ρ₂ = (xb, yb), transverse separation rho, axial separation zt and distance r = √(rho² + zt²). For zt comparable to rho, χ₀ ∝ √u with u = r + zt. On the hypersurface, for xq ≫ rho, χ₀² ≈ 8·rho·exp(−q)/(xq(2 − q)²).
-/

open Real

namespace AlgebraicAndCalculusStepsForThe

/-- With axial distances x(2 − q)/2 and xq/2 to the two protons, the mean κ of their reciprocals equals 2/(xq(2 − q)). -/
theorem gaussian_coefficient_in_terms_of_q (q x : ℝ) (hq : 0 < q) (hx : 0 < x) (hne : x * (2 - q) / 2 ≠ 0)
    (hne1 : x * q * (2 - q) ≠ 0) :
    (1 / (x * (2 - q) / 2) + 1 / (x * q / 2)) / 2 = 2 / (x * q * (2 - q)) := by
  grind

/-- For positive rho and zt, twice the derivative of (ln u)/2 with respect to zt equals the electron repulsion 1/r. -/
theorem axial_derivative_of_log_sqrt_u (rho zt : ℝ) (hrho : 0 < rho) (hzt : 0 < zt) :
    2 * deriv (fun zt ↦ log (√(rho ^ 2 + zt ^ 2) + zt) / 2) zt = 1 / √(rho ^ 2 + zt ^ 2) := by
  have hder : HasDerivAt (fun zt ↦ log (√(rho ^ 2 + zt ^ 2) + zt) / 2) _ zt :=
    ((((((hasDerivAt_id' _).fun_pow 2).const_add (rho ^ 2)).sqrt (by positivity)).fun_add (hasDerivAt_id' _)).log (by positivity)).div_const 2
  rw [hder.deriv]
  field_simp
  ring

/-- For positive rho and zt, the derivative of (ln u)/2 with respect to rho equals rho/(2ru). -/
theorem transverse_derivative_of_log_sqrt_u (rho zt : ℝ) (hrho : 0 < rho) (hzt : 0 < zt) :
    deriv (fun rho ↦ log (√(rho ^ 2 + zt ^ 2) + zt) / 2) rho = rho / (2 * √(rho ^ 2 + zt ^ 2) * (√(rho ^ 2 + zt ^ 2) + zt)) := by
  have hder : HasDerivAt (fun rho ↦ log (√(rho ^ 2 + zt ^ 2) + zt) / 2) _ rho :=
    ((((((hasDerivAt_id' _).fun_pow 2).add_const (zt ^ 2)).sqrt (by positivity)).add_const zt).log (by positivity)).div_const 2
  rw [hder.deriv]
  field_simp
  ring

/-- The scalar product of ρ₁/da − ρ₂/db with ρ₁ − ρ₂ equals κ|ρ₁ − ρ₂|² plus the term (1/da − 1/db)(|ρ₁|² − |ρ₂|²)/2. -/
theorem transverse_scalar_product_decomposition (da db xa ya xb yb : ℝ) (hda : 0 < da) (hdb : 0 < db) :
    (xa / da - xb / db) * (xa - xb) + (ya / da - yb / db) * (ya - yb) = (1 / da + 1 / db) / 2 * ((xa - xb) ^ 2 + (ya - yb) ^ 2) + (1 / da - 1 / db) * (xa ^ 2 + ya ^ 2 - xb ^ 2 - yb ^ 2) / 2 := by
  ring

/-- The product of the flux factor 4, the factor x from changing the variable z to q, the Gaussian factor 1/κ² = (xq(2 − q)/2)² and the coefficient 8·exp(−q)/(xq(2 − q)²) of rho in χ₀² equals 8x²q·exp(−q). -/
theorem flux_integrand_prefactor_simplifies (q x : ℝ) (hq : 0 < q) (hx : 0 < x) (hne : x * q * (2 - q) ^ 2 ≠ 0) :
    4 * x * (x * q * (2 - q) / 2) ^ 2 * 8 * exp (-q) / (x * q * (2 - q) ^ 2) = 8 * x ^ 2 * q * exp (-q) := by
  grind

end AlgebraicAndCalculusStepsForThe
